import Mathlib

/-!
# Forward and backward electron streams in a transistor channel at low bias

Nondegenerate electrons cross a transistor channel of length L with a flat band edge, from the source at x = 0 to the drain at x = L. Over a distance dx, a fraction dx/λ of each stream is scattered into the other, with constant λ. Each reservoir absorbs all arriving electrons and injects a thermal stream. The drain is at a low voltage V relative to the source, and terms of first order in V are kept.

The symbols are dimensionless: s = L/λ is the channel length and y = x/λ the position, both in units of λ. The relative excesses of the forward and backward fluxes over their common equilibrium value at the drain's electrochemical potential, each divided by qV/(kT), are ap and am. Here q is the elementary charge, k Boltzmann's constant and T the temperature.
-/

open Real

namespace ForwardAndBackwardElectronStreamsIn

/-- The forward excess profile (s + 1 − y)/(s + 1) has the derivative −(ap − am) with respect to y. -/
theorem forward_excess_satisfies_scattering_equation (s y am ap : ℝ) (hs : 0 < s) (hy : 0 < y) (eam : am = (s - y) / (s + 1))
    (eap : ap = (s + 1 - y) / (s + 1)) :
    deriv (fun y ↦ (s + 1 - y) / (s + 1)) y = -(ap - am) := by
  subst eap eam
  have hder : HasDerivAt (fun y ↦ (s + 1 - y) / (s + 1)) _ y :=
    ((hasDerivAt_id' _).const_sub (s + 1)).div_const (s + 1)
  rw [hder.deriv]
  ring

/-- The backward excess profile (s − y)/(s + 1) has the derivative −(ap − am) with respect to y. -/
theorem backward_excess_satisfies_scattering_equation (s y am ap : ℝ) (hs : 0 < s) (hy : 0 < y) (eam : am = (s - y) / (s + 1))
    (eap : ap = (s + 1 - y) / (s + 1)) :
    deriv (fun y ↦ (s - y) / (s + 1)) y = -(ap - am) := by
  subst eap eam
  have hder : HasDerivAt (fun y ↦ (s - y) / (s + 1)) _ y :=
    ((hasDerivAt_id' _).const_sub s).div_const (s + 1)
  rw [hder.deriv]
  ring

/-- At the source, y = 0, the forward excess profile has the value 1. -/
theorem forward_excess_at_source_eq_one (s : ℝ) (hs : 0 < s) :
    (s + 1 - 0) / (s + 1) = 1 := by
  field_simp
  ring

/-- At the drain, y = s, the backward excess profile is zero. -/
theorem backward_excess_at_drain_eq_zero (s : ℝ) (hs : 0 < s) :
    (s - s) / (s + 1) = 0 := by
  ring

end ForwardAndBackwardElectronStreamsIn
